import Mathlib

/-!
# Moist, partly dissociated ammonia over silica

Silica can react with ammonia to form silicon oxynitride and water: 2 SiO₂ + 2 NH₃ → Si₂N₂O + 3 H₂O. The gases are ideal and the solids are pure. The gas at the silica comes from ammonia and water vapour, and part of the ammonia has dissociated by 2 NH₃ → N₂ + 3 H₂.

Counted from one mole of ammonia before dissociation, d is the dissociated fraction and w is the number of moles of water in the gas. The gas then holds 1 + d + w moles in total. The mole fraction of water is x. At fixed total pressure and fixed d, the reaction quotient of the oxynitride reaction is proportional to x³/(1 − x)².
-/

open Real

namespace MoistPartlyDissociatedAmmoniaOverSilica

/-- The mole fraction of ammonia in the moist gas, (1 − d)/(1 + d + w), equals the mole fraction of everything but water times (1 − d)/(1 + d), the ammonia fraction of the gas without its water. -/
theorem ammonia_mole_fraction_in_moist_dissociated_gas (w d : ℝ) (hw : 0 < w) (hd : 0 < d) :
    (1 - d) / (1 + d + w) = (1 - w / (1 + d + w)) * (1 - d) / (1 + d) := by
  field_simp
  ring

/-- The derivative of the factor x³/(1 − x)² with respect to the water mole fraction x is x²(3 − x)/(1 − x)³. -/
theorem deriv_water_factor_of_reaction_quotient (x : ℝ) (hx : 0 < x) (hne : (1 - x) ^ 2 ≠ 0) (hne1 : (1 - x) ^ 3 ≠ 0) :
    deriv (fun x ↦ x ^ 3 / (1 - x) ^ 2) x = x ^ 2 * (3 - x) / (1 - x) ^ 3 := by
  have hder : HasDerivAt (fun x ↦ x ^ 3 / (1 - x) ^ 2) _ x :=
    ((hasDerivAt_id' _).fun_pow 3).fun_div (((hasDerivAt_id' _).const_sub 1).fun_pow 2) hne
  rw [hder.deriv]
  grind

end MoistPartlyDissociatedAmmoniaOverSilica
